import Mathlib

/-!
# Transfer-length intercept with a modified sheet resistance under the contacts

Two identical equipotential metal pads of length Lc and width Wd lie a gap d apart on an equally wide conducting sheet. A steady total current J flows one-dimensionally between them, with none beyond their outer edges. The ohmic sheet has sheet resistance rs in the gap and rk beneath the metal; the linear interface has specific contact resistivity rc. The transfer length is t = √(rc/rk), y = Lc/t is the reduced contact length, and k is a scaling factor. All these quantities are positive.

The model gives these expressions, taken here as given. Beneath a pad, at distance x from its inner edge, the sheet current is J·sinh((Lc − x)/t)/sinh(Lc/t). The resistance between the pads is the line R(d) = 2·rk·t/(Wd·tanh y) + rs·d/Wd, which for long contacts becomes (2·√(rc·rk) + rs·d)/Wd.
-/

open Real

namespace TransferLengthInterceptWithAModified

/-- At the inner edge of the pad, x = 0, the expression for the sheet current equals the total current J. -/
theorem sheet_current_at_inner_edge_eq_total_current (Lc J t : ℝ) (hLc : 0 < Lc) (hJ : 0 < J) (ht : 0 < t) :
    J * sinh ((Lc - 0) / t) / sinh (Lc / t) = J := by
  field_simp
  ring

/-- At the outer edge of the pad, x = Lc, the expression for the sheet current vanishes. -/
theorem sheet_current_at_outer_edge_eq_zero (Lc J t : ℝ) (hLc : 0 < Lc) (hJ : 0 < J) (ht : 0 < t) :
    J * sinh ((Lc - Lc) / t) / sinh (Lc / t) = 0 := by
  norm_num

/-- The line of resistance against gap length, extended to negative gaps, is zero at d = −2·t·(rk/rs)/tanh y. -/
theorem resistance_line_vanishes_at_intercept (Wd rk rs t y : ℝ) (hWd : 0 < Wd) (hrk : 0 < rk) (hrs : 0 < rs) (ht : 0 < t) (hy : 0 < y) :
    2 * rk * t / Wd / tanh y + rs * ((-2) * t * rk / rs / tanh y) / Wd = 0 := by
  field_simp
  ring

/-- Dividing the specific contact resistivity by k and multiplying the sheet resistance beneath the metal by k leaves √(rc·rk) unchanged. -/
theorem sqrt_resistivity_times_sheet_resistance_invariant_under_rescaling (rk rc k : ℝ) (hrk : 0 < rk) (hrc : 0 < rc) (hk : 0 < k) :
    √(rc / k * (k * rk)) = √(rc * rk) := by
  field_simp

end TransferLengthInterceptWithAModified
